import Mathlib

/-!
# Depth limit of hole etching in oxide under a thinning mask

A hole of constant diameter is etched into oxide through a mask that thins at a constant rate. Both start etching together, and the depth limit is the oxide depth reached when the mask is used up. At depth x below the top of the oxide, the oxide etch rate is modelled as R₀/(1 + x/b), where R₀ is the rate at the top and b is the depth at which the rate has fallen to R₀/2.

Y is the thickness of oxide to be etched through, and the times in the first theorem are multiplied by R₀. r is R₀ divided by the thinning rate of the mask, and y is the initial mask thickness. The depth limit in this model is b(√(1 + 2ry/b) − 1).
-/

open Real

namespace DepthLimitOfHoleEtchingIn

/-- Two oxide cells of thickness Y/2, each etched at its own mid-depth rate, take the same total time as a single cell of thickness Y etched at its mid-depth rate. -/
theorem two_cell_etch_time_eq_one_cell_etch_time (b Y : ℝ) (hb : 0 < b) (hY : 0 < Y) :
    Y / 2 * (1 + Y / (4 * b)) + Y / 2 * (1 + 3 * Y / (4 * b)) = Y * (1 + Y / (2 * b)) := by
  ring

/-- The derivative of the depth limit with respect to the mask thickness y is the initial oxide-to-mask rate ratio r divided by √(1 + 2ry/b). -/
theorem deriv_depth_limit_wrt_mask_thickness (b r y : ℝ) (hb : 0 < b) (hr : 0 < r) (hy : 0 < y) :
    deriv (fun y ↦ b * (√(1 + 2 * r * y / b) - 1)) y = r / √(1 + 2 * r * y / b) := by
  have hder : HasDerivAt (fun y ↦ b * (√(1 + 2 * r * y / b) - 1)) _ y :=
    ((((((hasDerivAt_id' _).const_mul (2 * r)).div_const b).const_add 1).sqrt (by positivity)).sub_const 1).const_mul b
  rw [hder.deriv]
  field_simp

end DepthLimitOfHoleEtchingIn
